import Mathlib

/-!
# Lower-branch dispersion and mass of planar microcavity polaritons

In a planar microcavity, one photon mode couples to one exciton without losses. The coupling is W/2 at every in-plane wave number, where W is the branch splitting at zero detuning. Both uncoupled dispersions are parabolic, with photon mass m_c and exciton mass M. The detuning is the photon energy minus the exciton energy E_x, both at zero wave number; d is this detuning divided by W. It is varied at fixed E_x and fixed refractive index, so m_c is proportional to the photon energy at zero wave number. The mass ratio is r = m_c/M, and u is the photon kinetic energy minus the exciton kinetic energy, divided by W. C2 and X2 are the photon and exciton fractions of the lower branch at zero wave number, and g = W/E_x.
-/

open Real

namespace LowerBranchDispersionAndMassOf

/-- The derivative with respect to u, at u = 0, of the lower-branch energy in units of W, multiplied by 1 − r, equals the photon fraction plus r times the exciton fraction. -/
theorem lower_branch_slope_eq_weighted_fractions (d r C2 X2 : ℝ) (hr : 0 < r) (hne : √(1 + d ^ 2) ≠ 0) (hne1 : 1 - r ≠ 0)
    (eC2 : C2 = (1 - d / √(1 + d ^ 2)) / 2) (eX2 : X2 = (1 + d / √(1 + d ^ 2)) / 2) :
    (1 - r) * deriv (fun u ↦ (d + u - √(1 + (d + u) ^ 2)) / 2 + r * u / (1 - r)) 0 = C2 + r * X2 := by
  subst eX2 eC2
  have hder : HasDerivAt (fun u ↦ (d + u - √(1 + (d + u) ^ 2)) / 2 + r * u / (1 - r)) _ 0 :=
    ((((hasDerivAt_id' _).const_add d).fun_sub (((((hasDerivAt_id' _).const_add d).fun_pow 2).const_add 1).sqrt (by positivity))).div_const 2).fun_add (((hasDerivAt_id' _).const_mul r).div_const (1 - r))
  rw [hder.deriv]
  field_simp
  ring

/-- For an infinitely heavy exciton, the lower-branch mass in units of the photon mass at zero detuning has the derivative 2(1 + g) with respect to d at d = 0. -/
theorem heavy_exciton_lower_branch_mass_slope_at_resonance (g : ℝ) (hg : 0 < g) (hne : (1 - 0 / √(1 + 0 ^ 2)) / 2 ≠ 0) (hne1 : √(1 + 0 ^ 2) ≠ 0) :
    deriv (fun d ↦ (1 + g * d) / ((1 - d / √(1 + d ^ 2)) / 2)) 0 = 2 * (1 + g) := by
  have hder : HasDerivAt (fun d ↦ (1 + g * d) / ((1 - d / √(1 + d ^ 2)) / 2)) _ 0 :=
    (((hasDerivAt_id' _).const_mul g).const_add 1).fun_div ((((hasDerivAt_id' _).fun_div ((((hasDerivAt_id' _).fun_pow 2).const_add 1).sqrt (by positivity)) (by positivity)).const_sub 1).div_const 2) (by positivity)
  rw [hder.deriv]
  ring

end LowerBranchDispersionAndMassOf
